import Mathlib

/-!
# Concentration order of the exchange current density at a metal/metal-ion electrode

A pure metal M is in contact with its ion at concentration c, with Mⁿ⁺ + n e⁻ ⇌ M the sole electrode reaction. Here x = c/c° with c° = 1 mol/L, n is the electron number, g = F/(RT), and ac is the constant cathodic transfer coefficient, defined without a factor n. At electrode potential E the cathodic current density, first order in the ion, is kc·x·exp(−ac·g·E), where kc is the whole constant prefactor (nFc° times the rate constant). The exchange current density i₀ is its value at the equilibrium potential. For a constant activity coefficient this potential is E0 + ln x/(n·g), with E0 the formal potential. For an activity coefficient y proportional to x^m, so that m = d ln y/d ln c, it is E0 + (ln x + m·ln x)/(n·g). All variables are assumed positive, and x·d/dx represents d/d ln c.
-/

open Real

namespace ConcentrationOrderOfTheExchangeCurrent

/-- With the cathodic current density evaluated at the Nernst potential for a constant activity coefficient, the concentration order of the exchange current density is d ln i₀/d ln c = 1 − ac/n. -/
theorem exchange_current_order_constant_activity_coefficient (x ac n g kc E0 : ℝ) (hx : 0 < x) (hac : 0 < ac) (hn : 0 < n) (hg : 0 < g) (hkc : 0 < kc)
    (hE0 : 0 < E0) :
    x * deriv (fun x ↦ log (kc * x * exp ((-ac) * g * (E0 + log x / (n * g))))) x = 1 - ac / n := by
  have hder : HasDerivAt (fun x ↦ log (kc * x * exp ((-ac) * g * (E0 + log x / (n * g))))) _ x :=
    (((hasDerivAt_id' _).const_mul kc).fun_mul (((((hasDerivAt_id' _).log (by positivity)).div_const (n * g)).const_add E0).const_mul ((-ac) * g)).exp).log (by positivity)
  rw [hder.deriv]
  field_simp
  ring

/-- For an activity coefficient proportional to x^m, the concentration order of the exchange current density is d ln i₀/d ln c = 1 − ac·(1 + m)/n. The differentiated expression is ln i₀ without the additive constant ln kc. -/
theorem exchange_current_order_power_law_activity_coefficient (x ac n g E0 m : ℝ) (hx : 0 < x) (hac : 0 < ac) (hn : 0 < n) (hg : 0 < g) (hE0 : 0 < E0)
    (hm : 0 < m) :
    x * deriv (fun x ↦ log x - ac * g * (E0 + (log x + m * log x) / (n * g))) x = 1 - ac * (1 + m) / n := by
  have hder : HasDerivAt (fun x ↦ log x - ac * g * (E0 + (log x + m * log x) / (n * g))) _ x :=
    ((hasDerivAt_id' _).log (by positivity)).fun_sub ((((((hasDerivAt_id' _).log (by positivity)).fun_add (((hasDerivAt_id' _).log (by positivity)).const_mul m)).div_const (n * g)).const_add E0).const_mul (ac * g))
  rw [hder.deriv]
  field_simp

end ConcentrationOrderOfTheExchangeCurrent
